import Mathlib

/-!
# Classical Ionisation by Electron Impact: the Thomson Cross Section

A free electron of kinetic energy En strikes a bound electron that is initially at rest. The motion is classical and non-relativistic, and during the collision the two electrons move as free particles with repulsion energy C/r at distance r, where C = e²/(4πε₀). W is the energy transferred to the struck electron, and U is the ionisation energy, the smallest transfer that ionises. The cross section per bound electron for a transfer of at least W is π·C²/En²·(En/W − 1) for W ≤ En. Setting W = U gives the ionisation cross section π·C²·(1/En)·(1/U − 1/En) for En > U.
-/

open Real

namespace ClassicalIonisationByElectronImpactThe

/-- The negative derivative, with respect to W, of the cross section for a transfer of at least W is π·C²/(En·W²). This is the cross section per unit of transferred energy. -/
theorem neg_deriv_cross_section_eq_differential_cross_section (C En W : ℝ) (hC : 0 < C) (hEn : 0 < En) (hW : 0 < W) :
    -deriv (fun W ↦ π * C ^ 2 / En ^ 2 * (En / W - 1)) W = π * C ^ 2 / (En * W ^ 2) := by
  have hder : HasDerivAt (fun W ↦ π * C ^ 2 / En ^ 2 * (En / W - 1)) _ W :=
    (((hasDerivAt_const _ En).fun_div (hasDerivAt_id' _) (by positivity)).sub_const 1).const_mul (π * C ^ 2 / En ^ 2)
  rw [hder.deriv]
  field_simp
  ring

/-- The ionisation cross section divided by π·C² equals 1/(4U²) minus the square of the difference between 1/En and 1/(2U). -/
theorem reduced_ionisation_cross_section_complete_square (U En : ℝ) (hU : 0 < U) (hEn : 0 < En) :
    1 / En * (1 / U - 1 / En) = 1 / (4 * U ^ 2) - (1 / En - 1 / (2 * U)) ^ 2 := by
  ring

end ClassicalIonisationByElectronImpactThe
